import Mathlib

/-!
# Current in an ideal inductor fed by a constant voltage, without and with a series resistance

An ideal voltage source of constant voltage Es feeds an ideal inductor of inductance Lq > 0. The voltage across the inductor equals Lq times the derivative of its current with respect to the time t. Two circuits are considered at times t > 0.

In the first, the inductor is connected directly across the source, so its voltage is Es, and j0 is its current at t = 0.

In the second, a resistance rr > 0 is in series with the inductor, so the inductor voltage is Es minus the voltage drop across rr. Here jrel = (Es/rr)·(1 − exp(−rr·t/Lq)) denotes the inductor current at time t, starting from zero at t = 0.

The theorems verify that the stated currents satisfy the differential equations of these circuits.
-/

open Real

namespace CurrentInAnIdealInductorFed

/-- The linearly changing current j0 + Es·t/Lq satisfies the law of an inductor directly across the source: Lq times its time derivative equals Es. -/
theorem linear_current_ramp_satisfies_inductor_law (Lq t Es j0 : ℝ) (hLq : 0 < Lq) (ht : 0 < t) :
    Lq * deriv (fun t ↦ j0 + Es * t / Lq) t = Es := by
  have hder : HasDerivAt (fun t ↦ j0 + Es * t / Lq) _ t :=
    (((hasDerivAt_id' _).const_mul Es).div_const Lq).const_add j0
  rw [hder.deriv]
  field_simp

/-- The current jrel = (Es/rr)·(1 − exp(−rr·t/Lq)) satisfies the equation of an inductor in series with the resistance rr: Lq times its time derivative equals Es − rr·jrel. -/
theorem exponential_relaxation_satisfies_series_rl_equation (rr Lq t Es jrel : ℝ) (hrr : 0 < rr) (hLq : 0 < Lq) (ht : 0 < t)
    (ejrel : jrel = Es / rr * (1 - exp ((-rr) * t / Lq))) :
    Lq * deriv (fun t ↦ Es / rr * (1 - exp ((-rr) * t / Lq))) t = Es - rr * jrel := by
  subst ejrel
  have hder : HasDerivAt (fun t ↦ Es / rr * (1 - exp ((-rr) * t / Lq))) _ t :=
    ((((hasDerivAt_id' _).const_mul (-rr)).div_const Lq).exp.const_sub 1).const_mul (Es / rr)
  rw [hder.deriv]
  field_simp
  ring

end CurrentInAnIdealInductorFed
